import Mathlib

/-!
# Quadratic lattice law of Si:C and germanium compensation

The unstrained cubic lattice edge of the substitutional alloy Si₁₋yCy is taken as quadratic in y, the fraction of lattice sites occupied by carbon. The edges of silicon, cubic SiC and diamond are pS, pZ and pD. The alloy edge is law = pS − ss·y + bs·y², where ss = 3·pS + pD − 4·pZ is minus the slope of the edge with respect to y at y = 0, and bs = 2·(pS + pD) − 4·pZ is the bowing coefficient. Substitutional germanium is assumed to enlarge the edge in proportion to its site fraction, without coupling to carbon. For a cubic film grown coherently on (001) silicon, with uniform strain and a traction-free upper surface, cA and cB are the elastic constants C₁₁ and C₁₂.
-/

open Real

namespace QuadraticLatticeLawOfSiC

/-- At carbon fraction 1/2, the quadratic law gives the lattice edge of cubic SiC. -/
theorem lattice_law_at_half_carbon_eq_sic_edge (pS pZ pD : ℝ) (hpS : 0 < pS) (hpZ : 0 < pZ) (hpD : 0 < pD) :
    pS - (3 * pS + pD - 4 * pZ) * (1 / 2) + (2 * (pS + pD) - 4 * pZ) * (1 / 2) ^ 2 = pZ := by
  ring

/-- At carbon fraction 1, the quadratic law gives the lattice edge of diamond. -/
theorem lattice_law_at_full_carbon_eq_diamond_edge (pS pZ pD : ℝ) (hpS : 0 < pS) (hpZ : 0 < pZ) (hpD : 0 < pD) :
    pS - (3 * pS + pD - 4 * pZ) * 1 + (2 * (pS + pD) - 4 * pZ) * 1 ^ 2 = pD := by
  ring

/-- The derivative of the alloy edge with respect to the carbon fraction, taken at pure silicon, is 4·pZ − 3·pS − pD. -/
theorem lattice_law_slope_at_silicon (pS pZ pD : ℝ) (hpS : 0 < pS) (hpZ : 0 < pZ) (hpD : 0 < pD) :
    deriv (fun y ↦ pS - (3 * pS + pD - 4 * pZ) * y + (2 * (pS + pD) - 4 * pZ) * y ^ 2) 0 = 4 * pZ - 3 * pS - pD := by
  have hder : HasDerivAt (fun y ↦ pS - (3 * pS + pD - 4 * pZ) * y + (2 * (pS + pD) - 4 * pZ) * y ^ 2) _ 0 :=
    (((hasDerivAt_id' _).const_mul (3 * pS + pD - 4 * pZ)).const_sub pS).fun_add (((hasDerivAt_id' _).fun_pow 2).const_mul (2 * (pS + pD) - 4 * pZ))
  rw [hder.deriv]
  ring

/-- The contraction of the alloy edge relative to silicon is y times the sum of the straight-line term pS − pD and the bowing term bs·(1 − y). -/
theorem contraction_eq_linear_plus_bowing (pS pZ pD y bs ss law : ℝ) (hpS : 0 < pS) (hpZ : 0 < pZ) (hpD : 0 < pD) (hy : 0 < y)
    (ebs : bs = 2 * (pS + pD) - 4 * pZ) (ess : ss = 3 * pS + pD - 4 * pZ)
    (elaw : law = pS - ss * y + bs * y ^ 2) :
    pS - law = y * (pS - pD + bs * (1 - y)) := by
  subst elaw ess ebs
  ring

/-- If germanium enlarges the alloy edge by (pS − pD)·y, the contraction expected from a straight line between silicon and diamond, the resulting unstrained edge is the silicon edge minus bs·y·(1 − y). -/
theorem edge_after_linear_germanium_compensation (pS pZ pD y bs ss law : ℝ) (hpS : 0 < pS) (hpZ : 0 < pZ) (hpD : 0 < pD) (hy : 0 < y)
    (ebs : bs = 2 * (pS + pD) - 4 * pZ) (ess : ss = 3 * pS + pD - 4 * pZ)
    (elaw : law = pS - ss * y + bs * y ^ 2) :
    law + (pS - pD) * y = pS - bs * y * (1 - y) := by
  subst elaw ess ebs
  ring

/-- The modulus C₁₁ + C₁₂ − 2·C₁₂²/C₁₁, which relates in-plane stress to in-plane strain in the film, equals (C₁₁ − C₁₂)·(C₁₁ + 2·C₁₂)/C₁₁. -/
theorem biaxial_modulus_factorisation (cA cB : ℝ) (hcA : 0 < cA) (hcB : 0 < cB) :
    cA + cB - 2 * cB ^ 2 / cA = (cA - cB) * (cA + 2 * cB) / cA := by
  field_simp
  ring

end QuadraticLatticeLawOfSiC
